import Mathlib

/-!
# Thermal desorption with readsorption in a flow cell

An ideal gas desorbs from Ns moles of identical Langmuir sites into a perfectly mixed, quasi-steady cell, swept by clean carrier gas at volume flow Fs and heated at constant rate β. th is the occupied fraction of sites, Cg the adsorbate concentration in the gas, kd and ka0 the rate constants of desorption and adsorption. T is the temperature, and kd/ka0 = K₀·exp(−q/T), with q an energy divided by the gas constant R.

In general k0 = K₀ and Kx = kd/ka0. Under free readsorption (gas and surface in equilibrium), a = Fs/(Ns·β), slope is dth/dT and g is d ln Cg/dT along the run.

At finite exchange rate, with ka0 constant, r = ka0·Ns/Fs, slopef is dth/dT, and instead k0 = ka0·K₀/β and Kx = kd/β.
-/

open Real

namespace ThermalDesorptionWithReadsorptionInA

/-- With the stated gas concentration, desorption minus readsorption equals the outflow of adsorbate from the cell. -/
theorem gas_concentration_satisfies_balance (kd ka0 Ns Fs th Cg : ℝ) (hkd : 0 < kd) (hka0 : 0 < ka0) (hNs : 0 < Ns) (hFs : 0 < Fs)
    (hth : 0 < th) (hne : Fs + Ns * ka0 * (1 - th) ≠ 0)
    (eCg : Cg = Ns * kd * th / (Fs + Ns * ka0 * (1 - th))) :
    Ns * kd * th - Ns * ka0 * Cg * (1 - th) = Fs * Cg := by
  subst eCg
  field_simp
  ring

/-- The outflow per mole of sites equals the desorption rate kd·th divided by 1 + ka0·Ns·(1 − th)/Fs. -/
theorem outflow_per_site_eq_effective_desorption_rate (kd ka0 Ns Fs th Cg : ℝ) (hkd : 0 < kd) (hka0 : 0 < ka0) (hNs : 0 < Ns) (hFs : 0 < Fs)
    (hth : 0 < th) (hne : Fs + Ns * ka0 * (1 - th) ≠ 0)
    (hne1 : 1 + ka0 * Ns * (1 - th) / Fs ≠ 0)
    (eCg : Cg = Ns * kd * th / (Fs + Ns * ka0 * (1 - th))) :
    Fs * Cg / Ns = kd * th / (1 + ka0 * Ns * (1 - th) / Fs) := by
  subst eCg
  field_simp

/-- Under free readsorption, the temperature derivative of ln Cg along the run, with the coverage changing too, is q/T² − a·Kx/(1 − th)². -/
theorem log_concentration_derivative_free_readsorption (T q a k0 th Kx g slope : ℝ) (hT : 0 < T) (hq : 0 < q) (ha : 0 < a) (hk0 : 0 < k0)
    (hth : 0 < th) (hne : (1 - th) ^ 2 ≠ 0) (hne1 : 1 - th ≠ 0)
    (eKx : Kx = k0 * exp ((-q) / T)) (eg : g = q / T ^ 2 - a * Kx / (1 - th) ^ 2)
    (eslope : slope = (-a) * Kx * th / (1 - th)) :
    deriv (fun T ↦ log k0 - q / T + log th - log (1 - th)) T + deriv (fun th ↦ log k0 - q / T + log th - log (1 - th)) th * slope = g := by
  subst eslope eg eKx
  have hder1 : HasDerivAt (fun T ↦ log k0 - q / T + log th - log (1 - th)) _ T :=
    ((((hasDerivAt_const _ q).fun_div (hasDerivAt_id' _) (by positivity)).const_sub (log k0)).add_const (log th)).sub_const (log (1 - th))
  have hder2 : HasDerivAt (fun th ↦ log k0 - q / T + log th - log (1 - th)) _ th :=
    (((hasDerivAt_id' _).log (by positivity)).const_add (log k0 - q / T)).fun_sub (((hasDerivAt_id' _).const_sub 1).log hne1)
  rw [hder1.deriv, hder2.deriv]
  field_simp
  ring

/-- Under free readsorption, ln th − th changes with temperature along the run at the rate −a·Kx. -/
theorem coverage_function_derivative_free_readsorption (T q a k0 th Kx slope : ℝ) (hT : 0 < T) (hq : 0 < q) (ha : 0 < a) (hk0 : 0 < k0)
    (hth : 0 < th) (hne : 1 - th ≠ 0) (eKx : Kx = k0 * exp ((-q) / T))
    (eslope : slope = (-a) * Kx * th / (1 - th)) :
    deriv (fun th ↦ log th - th) th * slope = (-a) * Kx := by
  subst eslope eKx
  have hder : HasDerivAt (fun th ↦ log th - th) _ th :=
    ((hasDerivAt_id' _).log (by positivity)).fun_sub (hasDerivAt_id' _)
  rw [hder.deriv]
  field_simp

/-- At finite exchange rate, the temperature derivative of the logarithm of the desorption signal along the run is q/T² − Kx·(1 + r)/(1 + r·(1 − th))². -/
theorem log_signal_derivative_finite_exchange (T q k0 r th Kx slopef : ℝ) (hT : 0 < T) (hq : 0 < q) (hk0 : 0 < k0) (hr : 0 < r)
    (hth : 0 < th) (hne : 1 + r * (1 - th) ≠ 0) (hne1 : (1 + r * (1 - th)) ^ 2 ≠ 0)
    (eKx : Kx = k0 * exp ((-q) / T)) (eslopef : slopef = (-Kx) * th / (1 + r * (1 - th))) :
    deriv (fun T ↦ log k0 - q / T + log th - log (1 + r * (1 - th))) T + deriv (fun th ↦ log k0 - q / T + log th - log (1 + r * (1 - th))) th * slopef = q / T ^ 2 - Kx * (1 + r) / (1 + r * (1 - th)) ^ 2 := by
  subst eslopef eKx
  have hder1 : HasDerivAt (fun T ↦ log k0 - q / T + log th - log (1 + r * (1 - th))) _ T :=
    ((((hasDerivAt_const _ q).fun_div (hasDerivAt_id' _) (by positivity)).const_sub (log k0)).add_const (log th)).sub_const (log (1 + r * (1 - th)))
  have hder2 : HasDerivAt (fun th ↦ log k0 - q / T + log th - log (1 + r * (1 - th))) _ th :=
    (((hasDerivAt_id' _).log (by positivity)).const_add (log k0 - q / T)).fun_sub (((((hasDerivAt_id' _).const_sub 1).const_mul r).const_add 1).log hne)
  rw [hder1.deriv, hder2.deriv]
  field_simp
  ring

/-- At finite exchange rate, (1 + r)·ln th − r·th changes with temperature along the run at the rate −Kx. -/
theorem coverage_function_derivative_finite_exchange (T q k0 r th Kx slopef : ℝ) (hT : 0 < T) (hq : 0 < q) (hk0 : 0 < k0) (hr : 0 < r)
    (hth : 0 < th) (hne : 1 + r * (1 - th) ≠ 0) (eKx : Kx = k0 * exp ((-q) / T))
    (eslopef : slopef = (-Kx) * th / (1 + r * (1 - th))) :
    deriv (fun th ↦ (1 + r) * log th - r * th) th * slopef = -Kx := by
  subst eslopef eKx
  have hder : HasDerivAt (fun th ↦ (1 + r) * log th - r * th) _ th :=
    (((hasDerivAt_id' _).log (by positivity)).const_mul (1 + r)).fun_sub ((hasDerivAt_id' _).const_mul r)
  rw [hder.deriv]
  field_simp
  ring

end ThermalDesorptionWithReadsorptionInA
